import Mathlib

/-!
# Response of the image-hump evaporation field to sublimation energy and work function

A surface atom leaves a planar conductor as an n-fold positive ion in a uniform, outward-pointing field that does not penetrate the conductor. The ion feels the classical image force and passes over the barrier without tunnelling; polarisation energies are neglected. The barrier vanishes at the hump field 4π·ep·(l + S − n·w)²/(n³·q³), where l + S − n·w, taken as positive, is the energy of the distant ion at rest without a field, relative to the bound atom.

Here l is the sublimation energy per atom, w the work function of the conductor and S the sum of the first n ionisation energies of the free atom, all as energies in joules. The elementary charge is q, and ep is the vacuum permittivity.
-/

open Real

namespace ResponseOfTheImageHumpEvaporation

/-- The derivative of the hump field with respect to the sublimation energy l, at fixed work function, ionisation energies and charge number, is 8π·ep·(l + S − n·w)/(n³·q³). -/
theorem hump_field_deriv_sublimation_energy (n q ep l w S : ℝ) (hn : 0 < n) (hq : 0 < q) (hep : 0 < ep) (hl : 0 < l) (hw : 0 < w)
    (hS : 0 < S) :
    deriv (fun l ↦ 4 * π * ep * (l + S - n * w) ^ 2 / (n ^ 3 * q ^ 3)) l = 8 * π * ep * (l + S - n * w) / (n ^ 3 * q ^ 3) := by
  have hder : HasDerivAt (fun l ↦ 4 * π * ep * (l + S - n * w) ^ 2 / (n ^ 3 * q ^ 3)) _ l :=
    (((((hasDerivAt_id' _).add_const S).sub_const (n * w)).fun_pow 2).const_mul (4 * π * ep)).div_const (n ^ 3 * q ^ 3)
  rw [hder.deriv]
  ring

/-- The derivative of the hump field with respect to the work function w, at fixed sublimation energy, ionisation energies and charge number, is −8π·ep·(l + S − n·w)/(n²·q³). -/
theorem hump_field_deriv_work_function (n q ep l w S : ℝ) (hn : 0 < n) (hq : 0 < q) (hep : 0 < ep) (hl : 0 < l) (hw : 0 < w)
    (hS : 0 < S) :
    deriv (fun w ↦ 4 * π * ep * (l + S - n * w) ^ 2 / (n ^ 3 * q ^ 3)) w = (-8) * π * ep * (l + S - n * w) / (n ^ 2 * q ^ 3) := by
  have hder : HasDerivAt (fun w ↦ 4 * π * ep * (l + S - n * w) ^ 2 / (n ^ 3 * q ^ 3)) _ w :=
    (((((hasDerivAt_id' _).const_mul n).const_sub (l + S)).fun_pow 2).const_mul (4 * π * ep)).div_const (n ^ 3 * q ^ 3)
  rw [hder.deriv]
  field_simp
  ring

end ResponseOfTheImageHumpEvaporation
